import Mathlib

/-!
# Electron profile and gate voltage of a gated semiconductor cylinder

An infinitely long undoped semiconductor cylinder (radius R, permittivity ε, temperature T) inside a coaxial gate holds electrons of density n ∝ exp(qψ/kT), where q is the elementary charge and the potential ψ obeys Poisson's equation. With Q the magnitude of the charge per length, x = Q/Q₀, where Q₀ = 8πεkT/q; s = r/R is the scaled distance from the axis. The solution, taken as given, is nux = n/n_R = x(1 + x)/[1 + x(1 − s²)]², with n_R = 8εkT/(q²R²); the mean density is n_R·x. For a charge-free oxide of capacitance per length C_ox, g = 8πε/C_ox, and the gate voltage, less a constant offset and in units of kT/q, is v = ln x + ln(1 + x) + gx. Finally, cs = C_s/(8πε), with C_s the body capacitance per length.
-/

open Real

namespace ElectronProfileAndGateVoltageOf

/-- With β = x/(1 + x), the profile β/(1 − βs²)² equals the scaled density nux = x(1 + x)/[1 + x(1 − s²)]². -/
theorem density_profile_in_terms_of_line_charge (x s nux : ℝ) (hx : 0 < x) (hs : 0 < s) (hne : (1 + x * (1 - s ^ 2)) ^ 2 ≠ 0)
    (hne1 : (1 - x / (1 + x) * s ^ 2) ^ 2 ≠ 0)
    (enux : nux = x * (1 + x) / (1 + x * (1 - s ^ 2)) ^ 2) :
    x / (1 + x) / (1 - x / (1 + x) * s ^ 2) ^ 2 = nux := by
  subst enux
  field_simp
  ring

/-- The density at the surface (s = 1) divided by the density on the axis (s = 0) is (1 + x)². -/
theorem surface_to_axis_density_ratio (x : ℝ) (hx : 0 < x) (hne : x * (1 + x) / (1 + x * (1 - 0 ^ 2)) ^ 2 ≠ 0)
    (hne1 : (1 + x * (1 - 1 ^ 2)) ^ 2 ≠ 0) (hne2 : (1 + x * (1 - 0 ^ 2)) ^ 2 ≠ 0) :
    x * (1 + x) / (1 + x * (1 - 1 ^ 2)) ^ 2 / (x * (1 + x) / (1 + x * (1 - 0 ^ 2)) ^ 2) = (1 + x) ^ 2 := by
  field_simp
  ring

/-- In units of n_R, the product of the surface and axis densities is x², the square of the mean density. -/
theorem surface_times_axis_density_eq_mean_squared (x : ℝ) (hx : 0 < x) (hne : (1 + x * (1 - 1 ^ 2)) ^ 2 ≠ 0)
    (hne1 : (1 + x * (1 - 0 ^ 2)) ^ 2 ≠ 0) :
    x * (1 + x) / (1 + x * (1 - 1 ^ 2)) ^ 2 * (x * (1 + x) / (1 + x * (1 - 0 ^ 2)) ^ 2) = x ^ 2 := by
  field_simp
  ring

/-- The derivative of ln(n/n_R) with respect to s is 4x at the surface s = 1. -/
theorem log_density_slope_at_surface (x : ℝ) (hx : 0 < x) (hne : (1 + x * (1 - 1 ^ 2)) ^ 2 ≠ 0) :
    deriv (fun s ↦ log (x * (1 + x) / (1 + x * (1 - s ^ 2)) ^ 2)) 1 = 4 * x := by
  have hder : HasDerivAt (fun s ↦ log (x * (1 + x) / (1 + x * (1 - s ^ 2)) ^ 2)) _ 1 :=
    ((hasDerivAt_const _ (x * (1 + x))).fun_div ((((((hasDerivAt_id' _).fun_pow 2).const_sub 1).const_mul x).const_add 1).fun_pow 2) (by positivity)).log (by positivity)
  rw [hder.deriv]
  field_simp
  ring

/-- The density divided by its surface value is 1/[1 + 2x(1 − s)(1 − (1 − s)/2)]², where 1 − s is the depth below the surface in units of R. -/
theorem density_profile_in_terms_of_depth (x s nux : ℝ) (hx : 0 < x) (hs : 0 < s) (hne : (1 + x * (1 - s ^ 2)) ^ 2 ≠ 0)
    (hne1 : (1 + 2 * x * (1 - s) * (1 - (1 - s) / 2)) ^ 2 ≠ 0)
    (enux : nux = x * (1 + x) / (1 + x * (1 - s ^ 2)) ^ 2) :
    nux / (x * (1 + x)) = 1 / (1 + 2 * x * (1 - s) * (1 - (1 - s) / 2)) ^ 2 := by
  subst enux
  field_simp
  ring

/-- The derivative of the scaled gate voltage v with respect to the scaled charge x is g + 1/cs, the sum of the scaled inverse capacitances of oxide and body, where cs = x(1 + x)/(1 + 2x). -/
theorem gate_voltage_slope_eq_sum_of_inverse_capacitances (x g cs : ℝ) (hx : 0 < x) (hg : 0 < g) (ecs : cs = x * (1 + x) / (1 + 2 * x)) :
    deriv (fun x ↦ log x + log (1 + x) + g * x) x = g + 1 / cs := by
  subst ecs
  have hder : HasDerivAt (fun x ↦ log x + log (1 + x) + g * x) _ x :=
    (((hasDerivAt_id' _).log (by positivity)).fun_add (((hasDerivAt_id' _).const_add 1).log (by positivity))).fun_add ((hasDerivAt_id' _).const_mul g)
  rw [hder.deriv]
  field_simp
  ring

end ElectronProfileAndGateVoltageOf
